import Mathlib

/-!
# Exchange coupling of a two-site model with inactive pair excitations

Two electrons occupy mirror-image magnetic orbitals a, b with hopping matrix element −ts and on-site repulsion Us. With Rs = √(Us² + 16·ts²), the triplet–singlet gap is Js = (Rs − Us)/2.

Mutually uncoupled excitations of an inactive electron pair to a virtual orbital share one excitation energy Ds and one coupling to the reference. While a pair is excited, the hopping element becomes −(ts + us) and the active electrons feel an extra potential ±ls·(n_a − n_b), where n_a, n_b count electrons; each sign applies to half the excitations.

Perturbation theory gives a third-order gap correction ω·8·us·ts/Rs and a fourth-order correction whose ls² term is ω·4·ls²·Js/(Rs·(Ds + Us + Js)), where ω is the squared norm of the pair excitations in the first-order wavefunction. These expressions and the gap formula are taken as given; ts, Us, us, ls, Ds are positive.
-/

open Real

namespace ExchangeCouplingOfATwoSite

/-- At fixed on-site repulsion Us, the derivative of the gap (√(Us² + 16·ts²) − Us)/2 with respect to the hopping amplitude ts is 8·ts/Rs. -/
theorem gap_derivative_with_respect_to_hopping (ts Us Rs : ℝ) (hts : 0 < ts) (hUs : 0 < Us) (eRs : Rs = √(Us ^ 2 + 16 * ts ^ 2)) :
    deriv (fun ts ↦ (√(Us ^ 2 + 16 * ts ^ 2) - Us) / 2) ts = 8 * ts / Rs := by
  subst eRs
  have hder : HasDerivAt (fun ts ↦ (√(Us ^ 2 + 16 * ts ^ 2) - Us) / 2) _ ts :=
    ((((((hasDerivAt_id' _).fun_pow 2).const_mul 16).const_add (Us ^ 2)).sqrt (by positivity)).sub_const Us).div_const 2
  rw [hder.deriv]
  ring

/-- With the common factor ω removed, the ls² term of the fourth-order gap correction divided by the third-order correction equals ls²·Js/(2·ts·us·(Ds + Us + Js)). -/
theorem ratio_of_fourth_order_potential_term_to_third_order_correction (ts Us ls us Ds Rs Js : ℝ) (hts : 0 < ts) (hUs : 0 < Us) (hls : 0 < ls) (hus : 0 < us)
    (hDs : 0 < Ds) (hne : Rs * (Ds + Us + Js) ≠ 0) (hne1 : 2 * ts * us * (Ds + Us + Js) ≠ 0)
    (eRs : Rs = √(Us ^ 2 + 16 * ts ^ 2)) (eJs : Js = (Rs - Us) / 2) :
    4 * ls ^ 2 * Js / (Rs * (Ds + Us + Js)) / (8 * us * ts / Rs) = ls ^ 2 * Js / (2 * ts * us * (Ds + Us + Js)) := by
  subst eJs eRs
  field_simp
  ring

end ExchangeCouplingOfATwoSite
